import Mathlib

/-!
# Jahn–Teller distortion energy and orbital energies of a trigonal vacancy model

One electron occupies a Jahn–Teller doublet in C₃ᵥ symmetry, with occupations (1+s)/2 (even orbital) and (1−s)/2 (odd orbital). At integer occupation s = ±1, a distortion Q changes the energy by −b0·Q + dd·Q²/2 to second order: b0 is the signed force at Q = 0, dd the curvature.

The remaining theorems concern a model vacancy with three electrons on three sites, populations ρ₁, ρ₂ = ρ₃ and polarisation y = 2ρ₁−ρ₂−ρ₃. There dd is the on-site interaction U, with energy (U/2)Σ(ρⱼ−1)². In units of the singlet–doublet separation, x is the potential Uy/6−λQ (λ: bare coupling) multiplying diag(2,−1,−1) in the site basis, and rr = √(1+2x+9x²). In these units the even Kohn–Sham levels, taken as given, are lev_a (doubly occupied) and lev_x (doublet); the odd doublet level is −x. Bs is the occupation-weighted eigenvalue sum, dels half the doublet splitting.
-/

open Real

namespace JahnTellerDistortionEnergyAndOrbital

/-- For positive curvature dd, the second-order energy change −b0·Q + dd·Q²/2, evaluated at the distortion Q = b0/dd, equals −b0²/(2·dd). -/
theorem second_order_branch_energy_at_minimum (b0 dd : ℝ) (hdd : 0 < dd) :
    (-b0) * (b0 / dd) + dd * (b0 / dd) ^ 2 / 2 = (-b0 ^ 2) / (2 * dd) := by
  field_simp
  ring

/-- With site populations deviating from 1 by 2y/6, −y/6 and −y/6, the on-site interaction energy equals (dd/6)·y²/2, where dd is the interaction U. -/
theorem on_site_interaction_energy_from_polarisation (y dd : ℝ) (hdd : 0 < dd) :
    dd / 2 * ((2 * y / 6) ^ 2 + 2 * (y / 6) ^ 2) = dd / 6 * y ^ 2 / 2 := by
  ring

/-- The levels lev_a = (x−1−rr)/2, lev_x = (x−1+rr)/2 and −x, weighted by the occupations 2, (1+s)/2 and (1−s)/2, sum to Bs = (3(1+s)x − (5+s) − (3−s)·rr)/4. -/
theorem occupied_eigenvalue_sum_closed_form (x s rr Bs lev_a lev_x : ℝ) (err : rr = √(1 + 2 * x + 9 * x ^ 2))
    (eBs : Bs = (3 * (1 + s) * x - (5 + s) - (3 - s) * rr) / 4)
    (elev_a : lev_a = (x - 1 - rr) / 2) (elev_x : lev_x = (x - 1 + rr) / 2) :
    2 * lev_a + (1 + s) / 2 * lev_x - (1 - s) / 2 * x = Bs := by
  subst elev_x elev_a eBs err
  ring

/-- Half the difference between the even doublet level lev_x = (x−1+rr)/2 and the odd level −x equals dels = (3x−1+rr)/4. -/
theorem half_doublet_splitting_closed_form (x rr dels lev_x : ℝ) (err : rr = √(1 + 2 * x + 9 * x ^ 2))
    (edels : dels = (3 * x - 1 + rr) / 4) (elev_x : lev_x = (x - 1 + rr) / 2) :
    (lev_x + x) / 2 = dels := by
  subst elev_x edels err
  ring

end JahnTellerDistortionEnergyAndOrbital
